import Mathlib

/-!
# Decomposition temperature of a solid under a gas

A pure solid decomposes into other pure solids and ns moles of one ideal gas, per mole of reaction as written. The pure gas is held at pressure p, and the chemical potentials of the solids are taken as independent of pressure. Hs and Ss are the standard enthalpy and entropy of reaction per mole of reaction, both positive and independent of temperature. Rs is the gas constant, and u = ln(p/p°) is the logarithm of the gas pressure relative to the standard pressure p°. The Gibbs energy of reaction at temperature T is Hs − T·(Ss − ns·Rs·u). For Ss − ns·Rs·u > 0 it vanishes at the decomposition temperature T_d = Hs/(Ss − ns·Rs·u). The factor ls > 0 multiplies the whole reaction equation, and with it Hs, Ss and ns.
-/

open Real

namespace DecompositionTemperatureOfASolidUnder

/-- The decomposition temperature stays the same when the reaction equation is multiplied by a positive factor. -/
theorem decomposition_temperature_invariant_under_reaction_scaling (Hs Ss ns Rs ls u : ℝ) (hHs : 0 < Hs) (hSs : 0 < Ss) (hns : 0 < ns) (hRs : 0 < Rs)
    (hls : 0 < ls) (hne : ls * Ss - ls * ns * Rs * u ≠ 0) (hne1 : Ss - ns * Rs * u ≠ 0) :
    ls * Hs / (ls * Ss - ls * ns * Rs * u) = Hs / (Ss - ns * Rs * u) := by
  field_simp

/-- The derivative of the decomposition temperature T_d with respect to the logarithm of the relative gas pressure is ns·Rs·T_d²/Hs. -/
theorem deriv_decomposition_temperature_wrt_log_pressure (Hs Ss ns Rs u : ℝ) (hHs : 0 < Hs) (hSs : 0 < Ss) (hns : 0 < ns) (hRs : 0 < Rs)
    (hne : Ss - ns * Rs * u ≠ 0) :
    deriv (fun u ↦ Hs / (Ss - ns * Rs * u)) u = ns * Rs * (Hs / (Ss - ns * Rs * u)) ^ 2 / Hs := by
  have hder : HasDerivAt (fun u ↦ Hs / (Ss - ns * Rs * u)) _ u :=
    (hasDerivAt_const _ Hs).fun_div (((hasDerivAt_id' _).const_mul (ns * Rs)).const_sub Ss) hne
  rw [hder.deriv]
  field_simp
  ring

/-- The derivative of the decomposition temperature T_d with respect to the standard entropy of reaction is −T_d²/Hs. -/
theorem deriv_decomposition_temperature_wrt_reaction_entropy (Hs Ss ns Rs u : ℝ) (hHs : 0 < Hs) (hSs : 0 < Ss) (hns : 0 < ns) (hRs : 0 < Rs)
    (hne : Ss - ns * Rs * u ≠ 0) :
    deriv (fun Ss ↦ Hs / (Ss - ns * Rs * u)) Ss = (-(Hs / (Ss - ns * Rs * u)) ^ 2) / Hs := by
  have hder : HasDerivAt (fun Ss ↦ Hs / (Ss - ns * Rs * u)) _ Ss :=
    (hasDerivAt_const _ Hs).fun_div ((hasDerivAt_id' _).sub_const (ns * Rs * u)) hne
  rw [hder.deriv]
  field_simp
  ring

end DecompositionTemperatureOfASolidUnder
